import Mathlib

/-!
# Phonon number at the backaction limit of optomechanical sideband cooling

A laser tuned below an optical cavity resonance cools a mechanical mode. The linearised interaction is ħG(a + a†)(b + b†), with a the optical and b the mechanical fluctuation. The premises are weak coupling (G ≪ K and a cooling rate ≪ W), vacuum optical input noise and no heating from the mechanical bath. K is the full energy decay rate of the cavity (its full linewidth at half maximum), W the mechanical angular frequency, and d = ω_cav − ω_laser the laser's angular-frequency distance below the cavity resonance. Am is the rate coefficient of phonon removal (anti-Stokes) and Ap that of phonon creation (Stokes). The mean phonon number n obeys dn/dt = −Am·n + Ap·(n + 1), with the steady state n = Ap/(Am − Ap).
-/

open Real

namespace PhononNumberAtTheBackactionLimit

/-- With the Lorentzian anti-Stokes and Stokes rates, the steady-state phonon number Ap/(Am − Ap) equals ((W − d)² + K²/4)/(4dW). The coupling G cancels. -/
theorem steady_state_phonon_number_from_sideband_rates (G K W d Am Ap : ℝ) (hG : 0 < G) (hK : 0 < K) (hW : 0 < W) (hd : 0 < d)
    (hne : ((-d) + W) ^ 2 + K ^ 2 / 4 ≠ 0) (hne1 : ((-d) - W) ^ 2 + K ^ 2 / 4 ≠ 0)
    (hne2 : Am - Ap ≠ 0) (eAm : Am = G ^ 2 * K / (((-d) + W) ^ 2 + K ^ 2 / 4))
    (eAp : Ap = G ^ 2 * K / (((-d) - W) ^ 2 + K ^ 2 / 4)) :
    Ap / (Am - Ap) = ((W - d) ^ 2 + K ^ 2 / 4) / (4 * d * W) := by
  subst eAp eAm
  grind

/-- For a laser detuned by exactly the mechanical frequency, d = W, the phonon number formula gives (K/(4W))². -/
theorem phonon_number_at_red_sideband (K W : ℝ) (hK : 0 < K) (hW : 0 < W) :
    ((W - W) ^ 2 + K ^ 2 / 4) / (4 * W * W) = (K / (4 * W)) ^ 2 := by
  ring

/-- When the laser moves from d = W by half a linewidth towards the cavity resonance, the phonon number formula changes by the factor 2/(1 − K/(2W)). -/
theorem phonon_number_ratio_half_linewidth_towards_resonance (K W : ℝ) (hK : 0 < K) (hW : 0 < W) (hne : 4 * (W - K / 2) * W ≠ 0)
    (hne1 : 1 - K / (2 * W) ≠ 0) :
    ((W - (W - K / 2)) ^ 2 + K ^ 2 / 4) / (4 * (W - K / 2) * W) / (K / (4 * W)) ^ 2 = 2 / (1 - K / (2 * W)) := by
  field_simp
  ring

/-- When the laser moves from d = W by half a linewidth away from the cavity resonance, the phonon number formula changes by the factor 2/(1 + K/(2W)). -/
theorem phonon_number_ratio_half_linewidth_away_from_resonance (K W : ℝ) (hK : 0 < K) (hW : 0 < W) :
    ((W - (W + K / 2)) ^ 2 + K ^ 2 / 4) / (4 * (W + K / 2) * W) / (K / (4 * W)) ^ 2 = 2 / (1 + K / (2 * W)) := by
  field_simp
  ring

/-- For the shift towards the cavity resonance, the estimate 2(1 + K/(2W)), linear in K/W, differs from the factor 2/(1 − K/(2W)) by the relative amount (K/(2W))². -/
theorem relative_error_of_linear_estimate_towards_resonance (K W : ℝ) (hK : 0 < K) (hW : 0 < W) (hne : 2 / (1 - K / (2 * W)) ≠ 0)
    (hne1 : 1 - K / (2 * W) ≠ 0) :
    1 - 2 * (1 + K / (2 * W)) / (2 / (1 - K / (2 * W))) = (K / (2 * W)) ^ 2 := by
  field_simp
  ring

end PhononNumberAtTheBackactionLimit
